import Mathlib

/-!
# Average rate and scallop depth in time-multiplexed deep silicon etching

A via is etched into silicon in cycles of polymer deposition, breakthrough of the polymer on the floor, silicon etching and dead intervals for switching. The floor recedes at the constant rate V during the silicon etch step and stands still otherwise. Deposition and breakthrough together take B times the silicon etch time of the same cycle, and the dead intervals add up to the fixed time T per cycle. A cycle leaves a scallop in the sidewall whose depth, measured horizontally from crest to valley, is C times the etch depth of that cycle.

Rs is the average etch rate when all cycles have scallop depth H. P is the etch depth of a single cycle, which may differ from H/C. hs = C·V·T/(1 + B) is the scallop depth at which the average rate is half of V/(1 + B).
-/

open Real

namespace AverageRateAndScallopDepthIn

/-- The etch depth P of a cycle, minus the depth gained at the average rate Rs in the time that this cycle takes, equals −Rs·T·(1 − C·P/H). -/
theorem cycle_depth_minus_depth_at_average_rate (V B C H T P Rs : ℝ) (hV : 0 < V) (hB : 0 < B) (hC : 0 < C) (hH : 0 < H) (hT : 0 < T)
    (hP : 0 < P) (eRs : Rs = V * H / ((1 + B) * H + C * V * T)) :
    P - Rs * ((1 + B) * P / V + T) = (-Rs) * T * (1 - C * P / H) := by
  subst eRs
  field_simp
  ring

/-- The shallow-scallop approximation H/(C·T) of the average rate is 1 + H/hs times the average rate Rs. -/
theorem shallow_scallop_rate_div_average_rate (V B C H T Rs hs : ℝ) (hV : 0 < V) (hB : 0 < B) (hC : 0 < C) (hH : 0 < H) (hT : 0 < T)
    (eRs : Rs = V * H / ((1 + B) * H + C * V * T)) (ehs : hs = C * V * T / (1 + B)) :
    H / (C * T) / Rs = 1 + H / hs := by
  subst ehs eRs
  field_simp
  ring

/-- The logarithmic slope of the average rate with respect to scallop depth is hs/(H + hs). -/
theorem log_slope_of_average_rate_eq_scallop_depth_ratio (V B C H T Rs hs : ℝ) (hV : 0 < V) (hB : 0 < B) (hC : 0 < C) (hH : 0 < H) (hT : 0 < T)
    (eRs : Rs = V * H / ((1 + B) * H + C * V * T)) (ehs : hs = C * V * T / (1 + B)) :
    H * deriv (fun H ↦ V * H / ((1 + B) * H + C * V * T)) H / Rs = hs / (H + hs) := by
  subst ehs eRs
  have hder : HasDerivAt (fun H ↦ V * H / ((1 + B) * H + C * V * T)) _ H :=
    ((hasDerivAt_id' _).const_mul V).fun_div (((hasDerivAt_id' _).const_mul (1 + B)).add_const (C * V * T)) (by positivity)
  rw [hder.deriv]
  field_simp
  ring

/-- The logarithmic slope of the average rate with respect to scallop depth equals the share of dead time in the cycle time. -/
theorem log_slope_of_average_rate_eq_dead_time_share (V B C H T Rs : ℝ) (hV : 0 < V) (hB : 0 < B) (hC : 0 < C) (hH : 0 < H) (hT : 0 < T)
    (eRs : Rs = V * H / ((1 + B) * H + C * V * T)) :
    H * deriv (fun H ↦ V * H / ((1 + B) * H + C * V * T)) H / Rs = T / ((1 + B) * H / (C * V) + T) := by
  subst eRs
  have hder : HasDerivAt (fun H ↦ V * H / ((1 + B) * H + C * V * T)) _ H :=
    ((hasDerivAt_id' _).const_mul V).fun_div (((hasDerivAt_id' _).const_mul (1 + B)).add_const (C * V * T)) (by positivity)
  rw [hder.deriv]
  field_simp
  ring

end AverageRateAndScallopDepthIn
